# Normalized Orbitals with Equal Density Matrices Outside the Core Have Equal Core Norm

Let $f$ and $g$ be normalized orbitals on a finite set of sites, and let $S$ be the set of core sites. If

$$f_i f_j^* = g_i g_j^* \qquad\text{for all } i,j\notin S,$$

then there is a single complex number $c$ with $|c|=1$ such that $g_i = c f_i$ for every $i\notin S$, and

$$\sum_{i\in S}|f_i|^2=\sum_{i\in S}|g_i|^2 .$$

The products $f_i f_j^*$ are the elements of the one-electron density matrix. Matching them outside the core therefore fixes the outer orbital up to a phase and fixes the norm inside. For several orbitals a unitary matrix takes the place of the phase, and the core charges agree if the total charges do.

## One orbital: a common phase and a fixed core norm

Setting $j=i$ in the hypothesis gives $|f_i|^2=|g_i|^2$ for each outer site. If $f$ vanishes on all outer sites, or if there are none, then $g$ does nothing different there and $c=1$ will do. Otherwise choose $k\notin S$ with $f_k\neq 0$, so that $|g_k|=|f_k|\neq0$. Setting $j=k$ gives $f_i f_k^*=g_i g_k^*$, and hence

$$g_i=\frac{f_k^*}{g_k^*}\,f_i = c f_i,\qquad |c|=\frac{|f_k|}{|g_k|}=1 .$$

The number $c$ depends on the fixed site $k$ and not on $i$, so it serves all outer sites at once. The core norms follow by subtraction:

$$\sum_{i\in S}|f_i|^2=1-\sum_{i\notin S}|f_i|^2=1-\sum_{i\notin S}|g_i|^2=\sum_{i\in S}|g_i|^2 .$$

## Several orbitals: a unitary mixture

Let $\varphi_a(i)$ be the amplitude of orbital $a$ on site $i$, multiplied by the square root of the orbital's occupation. The density matrix is

$$\rho^\varphi_{ij}=\sum_a\varphi_a(i)\,\varphi_a(j)^* .$$

Let $\chi_a(i)$ be a second family with the same labels $a$. The claim is that $\rho^\varphi_{ij}=\rho^\chi_{ij}$ for all $i,j\notin S$ exactly when a unitary matrix $U$ exists with

$$\chi_a(i)=\sum_b U_{ab}\,\varphi_b(i)\qquad\text{for all } i\notin S .$$

Suppose first that the density matrices match. For each outer site, collect the amplitudes into vectors $u_i=(\varphi_a(i))_a$ and $w_i=(\chi_a(i))_a$. Their overlaps are $\langle u_i,u_j\rangle=\sum_a\varphi_a(i)^*\varphi_a(j)=\rho^\varphi_{ji}$, and likewise for $w$, so the two sets of vectors have equal overlaps. For any coefficients $x_i$ this gives

$$\Big\|\sum_i x_iu_i\Big\|^2=\sum_{i,j}x_i^*x_j\langle u_i,u_j\rangle=\sum_{i,j}x_i^*x_j\langle w_i,w_j\rangle=\Big\|\sum_i x_iw_i\Big\|^2 .$$

Define $L$ on the span of the $u_i$ by $\sum_i x_iu_i\mapsto\sum_i x_iw_i$. If coefficients $x$ and $x'$ describe the same vector, then $\sum_i(x_i-x_i')u_i=0$, and by equality of norms $\sum_i(x_i-x_i')w_i=0$ as well. So $L$ is well defined, and it preserves norms. The spans of the $u_i$ and of the $w_i$ have equal dimension, hence so do their orthogonal complements, and mapping an orthonormal basis of one complement to one of the other extends $L$ to the whole space.

With unit vectors $e_b$, put $U_{ab}=(Le_b)_a$. The columns of $U$ are orthonormal, so $U^\dagger U=1$. Applying $L$ to $u_i=\sum_b\varphi_b(i)e_b$ gives the stated mixture.

Conversely, if the mixture holds, then

$$\rho^\chi_{ij}=\sum_{b,c}\Big(\sum_a U_{ac}^*U_{ab}\Big)\varphi_b(i)\varphi_c(j)^*=\sum_b\varphi_b(i)\varphi_b(j)^*=\rho^\varphi_{ij}.$$

The charge on site $i$ is $\rho_{ii}=\sum_a|\varphi_a(i)|^2$. Equal diagonals outside the core give equal outer charges, and if the total charges also agree, subtraction gives equal core charges.

## Equal densities with unequal orbitals

The two conclusions use different parts of the hypothesis. The core norm needs only the diagonal, which is the density; the common phase needs the off-diagonal elements. The mistake to avoid is to pass from $|f_i|=|g_i|$ to $g=cf$: equal moduli allow a different phase on each site.

Three sites numbered 0, 1, 2 with core $\{0\}$ show this. Take $f=\tfrac13(1,2,2)$ and $g=\tfrac13(1,2,-2)$. Both are normalized and have the same density everywhere, yet site 1 requires $c=1$ and site 2 requires $c=-1$. The density matrices reveal the difference, since $f_1f_2^*=\tfrac49$ while $g_1g_2^*=-\tfrac49$.

## Checking a pseudo-orbital on a grid

In a calculation, $f$ may be an all-electron valence orbital and $g$ its pseudo-orbital on the same grid, with the square roots of the quadrature weights absorbed into the amplitudes. If $f$ does not vanish outside the core, the phase is obtained from

$$c=\frac{\sum_{i\notin S}f_i^*g_i}{\sum_{i\notin S}|f_i|^2},$$

and the density matrices match outside the core exactly when $|c|=1$ and the residual $g_i-cf_i$ vanishes at every $i\notin S$. Both conditions have to be checked: $g=2f$ outside the core leaves no residual, yet the density matrices differ. For several orbitals, store the outer amplitudes as matrices $F_{ai}=\varphi_a(i)$ and $X_{ai}=\chi_a(i)$. A singular value decomposition $XF^\dagger=W\Sigma V^\dagger$ supplies the unitary matrix $U=WV^\dagger$ that fits $X\approx UF$ best in the least-squares sense, and the density matrices match outside the core exactly when $X=UF$ for this $U$.

For effective core potentials fitted to correlated states, the result concerns only the one-body density matrix on finitely many sites. Matching it outside the core also matches the core charge if both states contain the same number of electrons. An all-electron state contains in addition the core electrons that the potential replaces; its charge inside the core is then larger by exactly their number. Such a density matrix has the form used here, with natural orbitals weighted by the square roots of their occupations.

## Sites, orbitals and charges in Lean

The type `ι` labels the sites and `κ` the orbitals; both are finite.

```lean
import Mathlib

open Matrix

namespace DensityMatrixNormConservation

noncomputable section

variable {ι κ : Type*} [Fintype ι] [DecidableEq ι] [Fintype κ] [DecidableEq κ]
```

A family of orbitals is a function `φ : κ → ι → ℂ`, with the orbital label first and the site second. Occupations are already contained in the amplitudes, and the orbitals need not be orthogonal. The complex conjugate, written `star`, falls on the second site index.

```lean
/-- The one-body density matrix of a family of occupation-weighted orbitals `φ a`,
with sites `i`, `j` as its indices. -/
def densityMatrix {ι κ : Type*} [Fintype κ] (φ : κ → ι → ℂ) : Matrix ι ι ℂ :=
  Matrix.of fun i j => ∑ a, φ a i * star (φ a j)
```

The charge of a region is a real number, counted in electrons. Each site has unit weight, which suits an orthonormal site basis or a grid with its weights absorbed. A non-orthogonal basis would need an overlap matrix.

```lean
/-- The electronic charge that the orbitals `φ a` place in the region `R`. -/
def regionCharge {ι κ : Type*} [Fintype κ] (φ : κ → ι → ℂ) (R : Finset ι) : ℝ :=
  ∑ i ∈ R, ∑ a, ‖φ a i‖ ^ 2
```

The first theorem identifies a diagonal element of the density matrix with the charge on that site. The density matrix is complex, so the real charge appears there as a complex number.

```lean
/-- The diagonal of the density matrix is the charge on each site. -/
theorem densityMatrix_diag {ι κ : Type*} [Fintype κ] (φ : κ → ι → ℂ) (i : ι) :
    densityMatrix φ i i = ((∑ a, ‖φ a i‖ ^ 2 : ℝ) : ℂ) := by
  simp [densityMatrix, Complex.mul_conj, Complex.normSq_eq_norm_sq]
```

## Equal overlaps give an isometry

The next theorem takes two finite families `u` and `w` in a finite-dimensional complex inner product space and assumes that all their overlaps agree. It yields a norm-preserving linear map `L` of the whole space with `L (u i) = w i`.

The maps `A` and `B` send coefficients $x$ to $\sum_i x_iu_i$ and $\sum_i x_iw_i$, and `hnorm` is the equality of norms derived above. The map `g`, unrelated to the orbital $g$, selects coefficients for each vector in the span of `u`, and `L₀` applies `B` to them. The selected coefficients for `u i` may differ from the obvious choice, a single 1 in position `i`. The step `hz` shows that the difference has no effect, which is the well-definedness argument. Finally, `L₀.extend` carries the isometry to the whole space.

```lean
/-- Two finite families of vectors with the same overlaps are related by a linear isometry. -/
theorem exists_isometry_of_overlaps_eq {τ V : Type*} [Fintype τ] [NormedAddCommGroup V]
    [InnerProductSpace ℂ V] [FiniteDimensional ℂ V] (u w : τ → V)
    (h : ∀ i j, inner ℂ (u i) (u j) = inner ℂ (w i) (w j)) :
    ∃ L : V →ₗᵢ[ℂ] V, ∀ i, L (u i) = w i := by
  classical
  let A : (τ → ℂ) →ₗ[ℂ] V := Fintype.linearCombination ℂ u
  let B : (τ → ℂ) →ₗ[ℂ] V := Fintype.linearCombination ℂ w
  -- equal overlaps give equal norms of all superpositions
  have hnorm : ∀ x, ‖A x‖ = ‖B x‖ := by
    intro x
    have h2 : inner ℂ (A x) (A x) = inner ℂ (B x) (B x) := by
      simp only [A, B, Fintype.linearCombination_apply, sum_inner, inner_sum,
        inner_smul_left, inner_smul_right, h]
    apply (sq_eq_sq₀ (norm_nonneg _) (norm_nonneg _)).mp
    rw [← inner_self_eq_norm_sq (𝕜 := ℂ) (A x), ← inner_self_eq_norm_sq (𝕜 := ℂ) (B x), h2]
  obtain ⟨g, hg⟩ :=
    A.rangeRestrict.exists_rightInverse_of_surjective A.range_rangeRestrict
  have hAg : ∀ y : LinearMap.range A, A (g y) = y := fun y =>
    congrArg Subtype.val (LinearMap.congr_fun hg y)
  -- the isometry on the span, extended afterwards to the whole space
  let L₀ : LinearMap.range A →ₗᵢ[ℂ] V := ⟨B.comp g, fun y => by
    change ‖B (g y)‖ = ‖(y : V)‖
    rw [← hnorm, hAg]⟩
  refine ⟨L₀.extend, fun i => ?_⟩
  have hu : A (Pi.single i 1) = u i := by
    simp [A, Fintype.linearCombination_apply_single]
  have hw : B (Pi.single i 1) = w i := by
    simp [B, Fintype.linearCombination_apply_single]
  let y : LinearMap.range A := ⟨u i, ⟨Pi.single i 1, hu⟩⟩
  have hz : B (g y - Pi.single i 1) = 0 := by
    rw [← norm_eq_zero, ← hnorm, map_sub, hAg, hu]
    simp [y]
  rw [map_sub, hw, sub_eq_zero] at hz
  exact (L₀.extend_apply y).trans hz
```

## Matching density matrices means unitary mixing

The equivalence reads as in the derivation, with `i ∉ S` marking an outer site. Only elements with both indices outside the core are compared. Both families use the same label type `κ`; families of different size can be brought to this form by adding zero orbitals to the smaller one.

In the forward direction, `u` and `w` are the amplitude vectors of the outer sites. Mathlib's inner product conjugates its first argument, so the overlap of sites `i` and `j` is the density-matrix element with indices `j`, `i`; this is why the hypothesis enters as `h j j.2 i i.2`. The matrix has entries `(L (e b)).ofLp a`, that is, $(Le_b)_a$. Its unitarity comes from the orthonormality of the basis `e`, and the mixing formula from expanding `u` in that basis. In the reverse direction, `hρ` writes the density matrix as a scalar product of amplitude vectors, and $U^\dagger U=1$ removes the matrix.

```lean
/-- Two density matrices agree outside the core exactly when, outside the core, one family
of orbitals is a unitary mixture of the other. -/
theorem densityMatrix_matching_iff (S : Finset ι) (φ χ : κ → ι → ℂ) :
    (∀ i ∉ S, ∀ j ∉ S, densityMatrix φ i j = densityMatrix χ i j) ↔
      ∃ U ∈ Matrix.unitaryGroup κ ℂ, ∀ i ∉ S, ∀ a, χ a i = ∑ b, U a b * φ b i := by
  constructor
  · intro h
    let u : {i // i ∉ S} → EuclideanSpace ℂ κ := fun i => WithLp.toLp 2 fun a => φ a i
    let w : {i // i ∉ S} → EuclideanSpace ℂ κ := fun i => WithLp.toLp 2 fun a => χ a i
    obtain ⟨L, hL⟩ := exists_isometry_of_overlaps_eq u w (fun i j => by
      simpa [u, w, PiLp.inner_apply, densityMatrix, mul_comm] using h j j.2 i i.2)
    let e := EuclideanSpace.basisFun κ ℂ
    refine ⟨Matrix.of fun a b => (L (e b)).ofLp a, ?_, ?_⟩
    · -- the images of the basis vectors are orthonormal
      rw [Matrix.mem_unitaryGroup_iff']
      ext b c
      have h1 := orthonormal_iff_ite.mp e.orthonormal b c
      rw [← L.inner_map_map, PiLp.inner_apply] at h1
      rw [Matrix.one_apply]
      refine Eq.trans ?_ h1
      rw [Matrix.mul_apply]
      refine Finset.sum_congr rfl fun a _ => ?_
      simp [Matrix.star_apply, mul_comm]
    · intro i hi a
      have h2 := congrArg L (e.sum_repr (u ⟨i, hi⟩))
      rw [hL, map_sum] at h2
      simp only [map_smul] at h2
      have h3 := congrArg (fun v : EuclideanSpace ℂ κ => v.ofLp a) h2
      simpa [e, u, w, mul_comm] using h3.symm
  · rintro ⟨U, hU, h⟩ i hi j hj
    have hρ : ∀ (ψ : κ → ι → ℂ) (i j : ι), densityMatrix ψ i j =
        star (fun a => ψ a j) ⬝ᵥ (fun a => ψ a i) := by
      intro ψ i j
      simp [densityMatrix, dotProduct, mul_comm]
    have hv : ∀ i ∉ S, (fun a => χ a i) = U *ᵥ (fun a => φ a i) :=
      fun i hi => funext fun a => h i hi a
    -- the unitary cancels between the two orbital factors
    rw [hρ φ, hρ χ, hv i hi, hv j hj, Matrix.star_mulVec, Matrix.dotProduct_mulVec,
      Matrix.vecMul_vecMul, ← Matrix.star_eq_conjTranspose,
      Matrix.mem_unitaryGroup_iff'.mp hU, Matrix.vecMul_one]
```

## Subtracting the outer charge

Here `htot` states that both families carry the same total charge. Physically, the two descriptions contain the same number of electrons, for instance the valence electrons alone in each. The second hypothesis concerns only diagonal elements, so equal density outside the core suffices.

The proof obtains equal charges on the complement `Sᶜ` site by site, splits each total into core and outer parts, and subtracts with `linarith`.

```lean
omit [DecidableEq κ] in
/-- If two families of orbitals have the same total charge and the same density on every
site outside the core, they have the same core charge. -/
theorem coreCharge_eq (S : Finset ι) (φ χ : κ → ι → ℂ)
    (htot : regionCharge φ Finset.univ = regionCharge χ Finset.univ)
    (h : ∀ i ∉ S, densityMatrix φ i i = densityMatrix χ i i) :
    regionCharge φ S = regionCharge χ S := by
  have hout : regionCharge φ Sᶜ = regionCharge χ Sᶜ := by
    refine Finset.sum_congr rfl fun i hi => ?_
    have h1 := h i (Finset.mem_compl.mp hi)
    rw [densityMatrix_diag, densityMatrix_diag] at h1
    exact Complex.ofReal_injective h1
  have h1 := Finset.sum_add_sum_compl S (fun i => ∑ a, ‖φ a i‖ ^ 2)
  have h2 := Finset.sum_add_sum_compl S (fun i => ∑ a, ‖χ a i‖ ^ 2)
  unfold regionCharge at *
  linarith
```

## The phase and the core norm of a single orbital

The hypotheses `hf` and `hg` are the normalizations, and `h` is the matching condition of the opening claim. The conclusion joins the existence of the phase with the equality of core norms. No Hamiltonian or potential enters: the matching is assumed, not obtained from a pseudopotential. The equality also concerns one given pair of orbitals, and a statement about scattering needs the Schrödinger equation in addition. If the two orbitals solve radial Schrödinger equations at the same reference energy, with energy-independent local potentials for the given angular momentum, and match outside the core, then equal core norms give equal first energy derivatives of their logarithmic derivatives at the core radius. This is how norm conservation in pseudopotential theory keeps the scattering correct to first order in energy around the reference state.

The proof treats each orbital as a family with one label, of type `Unit`. The unitary matrix is then one by one, and its only entry is $c$; the relation $c^*c=1$ gives $|c|=1$. This replaces the choice of a site $k$ in the direct derivation and needs no separate case for an orbital that vanishes outside the core. The second part applies `coreCharge_eq`, with both total charges equal to 1.

```lean
/-- If the density matrices of two normalized orbitals agree outside the core, the orbitals
agree there up to one constant phase and have equal norm inside the core. -/
theorem norm_conservation (S : Finset ι) (f g : ι → ℂ)
    (hf : ∑ i, ‖f i‖ ^ 2 = 1) (hg : ∑ i, ‖g i‖ ^ 2 = 1)
    (h : ∀ i ∉ S, ∀ j ∉ S, f i * star (f j) = g i * star (g j)) :
    (∃ c : ℂ, ‖c‖ = 1 ∧ ∀ i ∉ S, g i = c * f i) ∧
      ∑ i ∈ S, ‖f i‖ ^ 2 = ∑ i ∈ S, ‖g i‖ ^ 2 := by
  have hm : ∀ i ∉ S, ∀ j ∉ S, densityMatrix (fun _ : Unit => f) i j =
      densityMatrix (fun _ : Unit => g) i j := by
    intro i hi j hj
    simpa [densityMatrix] using h i hi j hj
  constructor
  · obtain ⟨U, hU, hUf⟩ := (densityMatrix_matching_iff S _ _).mp hm
    refine ⟨U () (), ?_, fun i hi => by simpa using hUf i hi ()⟩
    -- a one-by-one unitary matrix is a phase
    have h1 : star (U () ()) * U () () = 1 := by
      simpa [Matrix.mul_apply] using
        congrFun (congrFun (Matrix.mem_unitaryGroup_iff'.mp hU) ()) ()
    have h2 := congrArg norm h1
    rw [norm_mul, norm_star, norm_one] at h2
    nlinarith [norm_nonneg (U () ())]
  · have h1 := coreCharge_eq S (fun _ : Unit => f) (fun _ : Unit => g)
      (by simp [regionCharge, hf, hg]) (fun i hi => hm i hi i hi)
    simpa [regionCharge] using h1
```

## Three sites with a sign change

The last theorem records the example above. Its final clause denies that any complex `c` relates the orbitals outside the core, whether or not it has modulus 1. The proof evaluates the supposed relation at sites 1 and 2 and reaches $\tfrac23=-\tfrac23$.

```lean
/-- Matching the density alone is not enough: two normalized three-site orbitals can have the
same density on every site and yet differ outside the core `{0}` by more than a constant factor. -/
theorem density_alone_insufficient :
    let f : Fin 3 → ℂ := ![1 / 3, 2 / 3, 2 / 3]
    let g : Fin 3 → ℂ := ![1 / 3, 2 / 3, -(2 / 3)]
    ∑ i, ‖f i‖ ^ 2 = 1 ∧ ∑ i, ‖g i‖ ^ 2 = 1 ∧ (∀ i, ‖f i‖ = ‖g i‖) ∧
      ¬ ∃ c : ℂ, ∀ i ∉ ({0} : Finset (Fin 3)), g i = c * f i := by
  intro f g
  have hfg : ∀ i, ‖f i‖ = ‖g i‖ := by
    intro i
    fin_cases i <;> simp [f, g]
  have hf : ∑ i, ‖f i‖ ^ 2 = 1 := by
    simp only [f, Fin.sum_univ_three, Matrix.cons_val]
    norm_num
  refine ⟨hf, by simpa only [hfg] using hf, hfg, ?_⟩
  rintro ⟨c, hc⟩
  have h1 : (2 / 3 : ℂ) = c * (2 / 3) := hc 1 (by decide)
  have h2 : (-(2 / 3) : ℂ) = c * (2 / 3) := hc 2 (by decide)
  have h3 : (2 / 3 : ℂ) = -(2 / 3) := h1.trans h2.symm
  norm_num at h3

end

end DensityMatrixNormConservation
```

```lean
#print axioms DensityMatrixNormConservation.norm_conservation
#print axioms DensityMatrixNormConservation.density_alone_insufficient
```

```
'DensityMatrixNormConservation.norm_conservation' depends on axioms: [propext, Classical.choice, Quot.sound]
'DensityMatrixNormConservation.density_alone_insufficient' depends on axioms: [propext, Classical.choice, Quot.sound]
```
